import Mathlib

/-!
# Exchange-correlation kernel and high-frequency current response of the electron gas

A homogeneous electron gas of density nn and electron mass mt responds linearly to a perturbation of wave number qq (q) and frequency om (ω). Its longitudinal current response is χ_L = cz/[1 − cz·(q²/ω²)(vv + ff)], where cz is the longitudinal current response of the ideal (Kohn–Sham) gas, vv the Fourier transform of the pair potential, and ff the longitudinal exchange-correlation kernel. Gauge invariance and continuity give the density response χ_nn = (q²/ω²)χ_L, and likewise χ⁰_nn = (q²/ω²)·cz for the ideal gas.

At high frequency the longitudinal or transverse current response is nn/mt + Kt·sx/mt² to first order in sx = q²/ω². Here Kt is the stiffness: a sudden displacement wave u costs the energy ½·Kt·q²⟨u²⟩ per volume. These forms of the responses are premises. All quantities are taken real, and all except sx positive.
-/

open Real

namespace ExchangeCorrelationKernelAndHighFrequency

/-- For positive real qq, om, cz, vv and ff and nonvanishing denominators, the density response χ_nn = (q²/ω²)χ_L satisfies 1/χ_nn = 1/χ⁰_nn − vv − ff. This is the defining equation of the scalar exchange-correlation kernel, with the longitudinal kernel ff in its place. -/
theorem longitudinal_kernel_satisfies_scalar_kernel_equation (qq om ff vv cz : ℝ) (hqq : 0 < qq) (hom : 0 < om) (hff : 0 < ff) (hvv : 0 < vv)
    (hcz : 0 < cz)
    (hne : qq ^ 2 / om ^ 2 * cz / (1 - cz * (qq ^ 2 / om ^ 2) * (vv + ff)) ≠ 0)
    (hne1 : 1 - cz * (qq ^ 2 / om ^ 2) * (vv + ff) ≠ 0) :
    1 / (qq ^ 2 / om ^ 2 * cz / (1 - cz * (qq ^ 2 / om ^ 2) * (vv + ff))) = 1 / (qq ^ 2 / om ^ 2 * cz) - vv - ff := by
  field_simp
  ring

/-- The reciprocal of the high-frequency current response nn/mt + Kt·sx/mt² has the derivative −Kt/nn² with respect to sx = q²/ω² at sx = 0. -/
theorem inverse_current_response_high_frequency_coefficient (nn Kt mt : ℝ) (hnn : 0 < nn) (hKt : 0 < Kt) (hmt : 0 < mt)
    (hne : nn / mt + Kt * 0 / mt ^ 2 ≠ 0) :
    deriv (fun sx ↦ 1 / (nn / mt + Kt * sx / mt ^ 2)) 0 = (-Kt) / nn ^ 2 := by
  have hder : HasDerivAt (fun sx ↦ 1 / (nn / mt + Kt * sx / mt ^ 2)) _ 0 :=
    (hasDerivAt_const _ 1).fun_div ((((hasDerivAt_id' _).const_mul Kt).div_const (mt ^ 2)).const_add (nn / mt)) (by positivity)
  rw [hder.deriv]
  field_simp
  ring

end ExchangeCorrelationKernelAndHighFrequency
